import Mathlib

/-!
# Heat conduction through a packing of touching metal spheres

Equal touching metal spheres of radius A fill a layer together with a polymer. Fourier's law holds, interfaces have no thermal resistance, contact directions are isotropic, and the sphere temperatures follow the mean gradient. C1 is the heat flow per temperature difference between two touching spheres. With solid fraction f and mean coordination number Z, the layer conductivity is then f·Z·C1/(2π·A).

For flat metal contacts, P is the thermal conductivity of the metal and r1 is the contact radius, much smaller than the sphere radius. Each sphere is treated as a half-space into which the contact, an isothermal disc, has conductance 4·P·r1. Heat flow through the polymer is neglected there.
-/

open Real

namespace HeatConductionThroughAPackingOf

/-- For solid fraction π/6 and coordination number 6, the layer conductivity formula reduces to the contact conductance divided by the sphere diameter. -/
theorem layer_conductivity_at_solid_fraction_pi_div_six_and_coordination_six (A C1 : ℝ) (hA : 0 < A) (hC1 : 0 < C1) :
    π / 6 * 6 * C1 / (2 * π * A) = C1 / (2 * A) := by
  field_simp

/-- Two constrictions in series, each of conductance 4·P·r1, have the total conductance 2·P·r1. -/
theorem series_conductance_of_two_equal_constrictions (P r1 : ℝ) (hP : 0 < P) (hr1 : 0 < r1) :
    1 / (1 / (4 * P * r1) + 1 / (4 * P * r1)) = 2 * P * r1 := by
  field_simp
  ring

end HeatConductionThroughAPackingOf
